import Mathlib

/-!
# Zero-temperature-coefficient bias of the square-law transistor

A saturated pMOS transistor carries a current I ∝ μ·V_ov², with a temperature-independent prefactor. The overdrive V_ov is the source–gate voltage V_SG minus the threshold magnitude V_T. Over the operating range, at absolute temperature Tx, the mobility is μ ∝ Tx^(−mx) and V_T = Vs − kx·Tx. The exponent mx and drift rate kx = −dV_T/dTx are constant; Vs is the threshold line's intercept at zero temperature.

With Dx = V_SG − Vs, the overdrive is Dx + kx·Tx. The current's temperature coefficient at fixed V_SG is

α = (1/I)·∂I/∂Tx = ((2−mx)·kx·Tx − mx·Dx)/(Tx·(Dx + kx·Tx)).

It vanishes at overdrive 2·kx·Tx/mx, the zero-temperature-coefficient (ZTC) bias. Tr is the design temperature, and Ta and Tb are two operating temperatures. Each theorem takes its variables to be positive.
-/

open Real

namespace ZeroTemperatureCoefficientBiasOfThe

/-- The ZTC source–gate voltage at temperature Tx, the threshold Vs − kx·Tx plus the overdrive 2·kx·Tx/mx, equals Vs + (2/mx − 1)·kx·Tx. -/
theorem ztc_gate_voltage_linear_in_temperature (Tx kx mx Vs : ℝ) (hTx : 0 < Tx) (hkx : 0 < kx) (hmx : 0 < mx) (hVs : 0 < Vs) :
    Vs - kx * Tx + 2 * kx * Tx / mx = Vs + (2 / mx - 1) * kx * Tx := by
  ring

/-- When the gate follows the ZTC voltage, its contribution to the fractional slope of the current, 2/V_ov times the temperature derivative of that voltage, equals (2 − mx)/Tx. Here V_ov is the ZTC overdrive 2·kx·Tx/mx. -/
theorem gate_motion_term_along_ztc_bias (Tx kx mx Vs : ℝ) (hTx : 0 < Tx) (hkx : 0 < kx) (hmx : 0 < mx) (hVs : 0 < Vs) :
    2 / (2 * kx * Tx / mx) * deriv (fun Tx ↦ Vs + (2 / mx - 1) * kx * Tx) Tx = (2 - mx) / Tx := by
  have hder : HasDerivAt (fun Tx ↦ Vs + (2 / mx - 1) * kx * Tx) _ Tx :=
    ((hasDerivAt_id' _).const_mul ((2 / mx - 1) * kx)).const_add Vs
  rw [hder.deriv]
  field_simp

/-- With the gate fixed at the ZTC voltage for Tr, so that Dx = (2/mx − 1)·kx·Tr, the numerator of α equals (2 − mx)·kx·(Tx − Tr). -/
theorem temperature_coefficient_numerator_at_design_bias (Tx Tr kx mx : ℝ) (hTx : 0 < Tx) (hTr : 0 < Tr) (hkx : 0 < kx) (hmx : 0 < mx) :
    (2 - mx) * kx * Tx - mx * ((2 / mx - 1) * kx * Tr) = (2 - mx) * kx * (Tx - Tr) := by
  field_simp

/-- With the gate fixed at the ZTC voltage for Tr, the derivative of α with respect to temperature at Tx = Tr is mx·(2 − mx)/(2·Tr²). -/
theorem temperature_coefficient_slope_at_design_temperature (Tr kx mx : ℝ) (hTr : 0 < Tr) (hkx : 0 < kx) (hmx : 0 < mx)
    (hne : Tr * ((2 / mx - 1) * kx * Tr + kx * Tr) ≠ 0) :
    deriv (fun Tx ↦ (2 - mx) * kx * (Tx - Tr) / (Tx * ((2 / mx - 1) * kx * Tr + kx * Tx))) Tr = mx * (2 - mx) / (2 * Tr ^ 2) := by
  have hder : HasDerivAt (fun Tx ↦ (2 - mx) * kx * (Tx - Tr) / (Tx * ((2 / mx - 1) * kx * Tr + kx * Tx))) _ Tr :=
    (((hasDerivAt_id' _).sub_const Tr).const_mul ((2 - mx) * kx)).fun_div ((hasDerivAt_id' _).fun_mul (((hasDerivAt_id' _).const_mul kx).const_add ((2 / mx - 1) * kx * Tr))) (by positivity)
  rw [hder.deriv]
  field_simp
  ring

/-- At a fixed gate voltage with Dx > 0, the ratio of the overdrive at Tb to that at Ta is 1 + kx·(Tb − Ta)/(Dx + kx·Ta). -/
theorem overdrive_ratio_at_two_temperatures (kx Dx Ta Tb : ℝ) (hkx : 0 < kx) (hDx : 0 < Dx) (hTa : 0 < Ta) (hTb : 0 < Tb) :
    (Dx + kx * Tb) / (Dx + kx * Ta) = 1 + kx * (Tb - Ta) / (Dx + kx * Ta) := by
  field_simp
  ring

end ZeroTemperatureCoefficientBiasOfThe
